import Mathlib

/-!
# Algebraic steps in the Yang–Sasaki–Coleman bound on geminal occupations

Ne electrons occupy rr orthonormal spin orbitals (both even), grouped into rr/2 two-orbital levels. The Yang–Sasaki–Coleman bound on geminal occupations, the eigenvalues of the two-electron reduced density matrix (trace Ne(Ne−1)), is Λ = Ne(rr−Ne+2)/rr. The theorems check algebraic steps in bounding ‖BΨ‖², half the occupation of a geminal with pair annihilator B in a normalised state Ψ.

A block has 2t singly occupied levels. Within a block, m counts the remaining levels, n their electron pairs, Cw the geminal's weight on them, and Ww its mean weight on full levels. Cauchy–Schwarz gives ‖BΨ‖² ≤ n·Cw−(n−1)Ww and ‖BΨ‖² ≤ (m−n+1)Ww.

When comparing blocks, n = Ne/2, hh = rr/2−n, and the block bound is f(t) = (n−t)(hh+1−t)/(n+hh−2t).

For a half-filled BCS state, m counts all levels and x = Σ(uₚvₚ)², with uₚ, vₚ the empty and full amplitudes of level p; the particle-number variance is 4x.
-/

open Real

namespace AlgebraicStepsInTheYangSasaki

/-- Within a block, (m−n+1) times the first Cauchy–Schwarz bound plus (n−1) times the second equals n(m−n+1)Cw. The mean weight Ww on full levels cancels. -/
theorem full_level_weight_cancels_in_combined_bounds (n m Cw Ww : ℝ) (hn : 0 < n) (hm : 0 < m) (hCw : 0 < Cw) (hWw : 0 < Ww) :
    (m - n + 1) * (n * Cw - (n - 1) * Ww) + (n - 1) * (m - n + 1) * Ww = n * (m - n + 1) * Cw := by
  ring

/-- Over the common denominator (n+hh)(n+hh−2t), the numerator of the difference f(0) − f(t) of block bounds factors as t[(n+hh)(n+hh+1−t) − 2n(hh+1)]. -/
theorem block_bound_difference_numerator (n hh t : ℝ) (hn : 0 < n) (hhh : 0 < hh) (ht : 0 < t) :
    n * (hh + 1) * (n + hh - 2 * t) - (n + hh) * (n - t) * (hh + 1 - t) = t * ((n + hh) * (n + hh + 1 - t) - 2 * n * (hh + 1)) := by
  ring

/-- The bound f(0) of the fully paired block minus the bound f(t) of a block with 2t unpaired electrons equals t[n(n−1−t) + hh(hh+1−t)] / ((n+hh)(n+hh−2t)), provided the denominator is nonzero. -/
theorem paired_minus_unpaired_block_bound (n hh t : ℝ) (hn : 0 < n) (hhh : 0 < hh) (ht : 0 < t) (hne : n + hh - 2 * t ≠ 0)
    (hne1 : (n + hh) * (n + hh - 2 * t) ≠ 0) :
    n * (hh + 1) / (n + hh) - (n - t) * (hh + 1 - t) / (n + hh - 2 * t) = t * (n * (n - 1 - t) + hh * (hh + 1 - t)) / ((n + hh) * (n + hh - 2 * t)) := by
  grind

/-- Twice the bound of the fully paired block, with Ne/2 pairs on rr/2 levels, equals Λ = Ne(rr−Ne+2)/rr. -/
theorem twice_paired_block_bound_eq_occupation_bound (Ne rr : ℝ) (hNe : 0 < Ne) (hrr : 0 < rr) :
    2 * (Ne / 2) * (rr / 2 - Ne / 2 + 1) / (rr / 2) = Ne * (rr - Ne + 2) / rr := by
  ring

/-- The electron number Ne minus the bound Λ equals Ne(Ne−2)/rr. -/
theorem electron_number_minus_occupation_bound (Ne rr : ℝ) (hNe : 0 < Ne) (hrr : 0 < rr) :
    Ne - Ne * (rr - Ne + 2) / rr = Ne * (Ne - 2) / rr := by
  field_simp
  ring

/-- The bound Λ minus 2, the largest geminal occupation of a single determinant, equals (Ne−2)(rr−Ne)/rr. -/
theorem occupation_bound_minus_two (Ne rr : ℝ) (hNe : 0 < Ne) (hrr : 0 < rr) :
    Ne * (rr - Ne + 2) / rr - 2 = (Ne - 2) * (rr - Ne) / rr := by
  field_simp
  ring

/-- For 2m spin orbitals, mean electron number m and particle-number variance 4x, the expression (m(2m−m+2) − 4x)/(2m) for the bound averaged over particle number equals m/2 + 1 − 2x/m. -/
theorem number_averaged_bound_at_half_filling (m x : ℝ) (hm : 0 < m) (hx : 0 < x) :
    (m * (2 * m - m + 2) - 4 * x) / (2 * m) = m / 2 + 1 - 2 * x / m := by
  field_simp
  ring

end AlgebraicStepsInTheYangSasaki
